import Mathlib

/-!
# Elastic energy of a coherent composition wave in a cubic alloy

In a body-centred cubic solid solution with a coherent lattice, the composition varies only along x. The elastic response is linear and isotropic, and displacements from the average lattice point along x. The cube edge of a stress-free piece is al, with two atoms per cube. The linear misfit es is the derivative of ln al with respect to the atomic fraction of solute, and de is the local deviation of that fraction from its average. The displacement gradient along x is gs, and la and ms are the Lamé constants, ms being the shear modulus. The elastic energy per volume is la/2·(gs − 3·es·de)² + ms·((gs − es·de)² + 2·(es·de)²). The gradient gmin is es·de·(3·la + 2·ms)/(la + 2·ms), nus is Poisson's ratio and ks3 the bulk modulus.
-/

open Real

namespace ElasticEnergyOfACoherentComposition

/-- The derivative of the logarithm of the volume per atom, al³/2, with respect to the cube edge al is three times the derivative of the logarithm of the cube edge. -/
theorem deriv_log_atomic_volume_eq_three_mul_deriv_log_edge (al : ℝ) (hal : 0 < al) :
    deriv (fun al ↦ log (al ^ 3 / 2)) al = 3 * deriv (fun al ↦ log al) al := by
  have hder1 : HasDerivAt (fun al ↦ log (al ^ 3 / 2)) _ al :=
    (((hasDerivAt_id' _).fun_pow 3).div_const 2).log (by positivity)
  have hder2 : HasDerivAt (fun al ↦ log al) _ al :=
    (hasDerivAt_id' _).log (by positivity)
  rw [hder1.deriv, hder2.deriv]
  field_simp
  ring

/-- The derivative of the elastic energy per volume with respect to the displacement gradient gs is la + 2·ms times the difference between gs and gmin. -/
theorem deriv_elastic_energy_eq_modulus_mul_gradient_offset (la ms es de gs gmin : ℝ) (hla : 0 < la) (hms : 0 < ms) (hes : 0 < es) (hde : 0 < de)
    (egmin : gmin = es * de * (3 * la + 2 * ms) / (la + 2 * ms)) :
    deriv (fun gs ↦ la / 2 * (gs - 3 * es * de) ^ 2 + ms * ((gs - es * de) ^ 2 + 2 * (es * de) ^ 2)) gs = (la + 2 * ms) * (gs - gmin) := by
  subst egmin
  have hder : HasDerivAt (fun gs ↦ la / 2 * (gs - 3 * es * de) ^ 2 + ms * ((gs - es * de) ^ 2 + 2 * (es * de) ^ 2)) _ gs :=
    ((((hasDerivAt_id' _).sub_const (3 * es * de)).fun_pow 2).const_mul (la / 2)).fun_add (((((hasDerivAt_id' _).sub_const (es * de)).fun_pow 2).add_const (2 * (es * de) ^ 2)).const_mul ms)
  rw [hder.deriv]
  field_simp
  ring

/-- The gradient gmin equals the linear misfit strain es·de times (1 + nus)/(1 − nus). -/
theorem relaxed_gradient_in_terms_of_poisson_ratio (la ms es de gmin nus : ℝ) (hla : 0 < la) (hms : 0 < ms) (hes : 0 < es) (hde : 0 < de)
    (hne : 1 - nus ≠ 0) (egmin : gmin = es * de * (3 * la + 2 * ms) / (la + 2 * ms))
    (enus : nus = la / (2 * (la + ms))) :
    gmin = es * de * (1 + nus) / (1 - nus) := by
  subst enus egmin
  grind

/-- At zero displacement gradient, the elastic energy per volume is half the bulk modulus times the square of the volume misfit strain 3·es·de. -/
theorem clamped_energy_eq_half_bulk_modulus_mul_volume_misfit_sq (la ms es de ks3 : ℝ) (hla : 0 < la) (hms : 0 < ms) (hes : 0 < es) (hde : 0 < de)
    (eks3 : ks3 = la + 2 * ms / 3) :
    la / 2 * (0 - 3 * es * de) ^ 2 + ms * ((0 - es * de) ^ 2 + 2 * (es * de) ^ 2) = ks3 / 2 * (3 * es * de) ^ 2 := by
  subst eks3
  ring

/-- The elastic energy per volume at zero displacement gradient minus that at gmin equals ks3²/(2·(ks3 + 4·ms/3)) times the square of the volume misfit strain 3·es·de. -/
theorem energy_released_from_clamped_to_relaxed_state (la ms es de gmin ks3 : ℝ) (hla : 0 < la) (hms : 0 < ms) (hes : 0 < es) (hde : 0 < de)
    (egmin : gmin = es * de * (3 * la + 2 * ms) / (la + 2 * ms))
    (eks3 : ks3 = la + 2 * ms / 3) :
    la / 2 * (0 - 3 * es * de) ^ 2 + ms * ((0 - es * de) ^ 2 + 2 * (es * de) ^ 2) - (la / 2 * (gmin - 3 * es * de) ^ 2 + ms * ((gmin - es * de) ^ 2 + 2 * (es * de) ^ 2)) = ks3 ^ 2 / (2 * (ks3 + 4 * ms / 3)) * (3 * es * de) ^ 2 := by
  subst eks3 egmin
  field_simp
  ring

end ElasticEnergyOfACoherentComposition
